import Mathlib

/-!
# Matching two resistors in a gradient: Thue–Morse and ABBA cell placement

Two resistors A and B beside a power transistor are split into identical cells in a row. A cell's resistance depends only on its position; series wiring adds resistances, parallel wiring adds conductances. Differences are A minus B.

Eight cells lie at x + b₀·g0 + b₁·g1 + b₂·g2, with digits bⱼ ∈ {0,1}, first position x and steps g0, g1, g2; cells with an even number of ones belong to A (Thue–Morse).

Four cells are placed ABBA with pitch p. In the displaced-cell theorem, c0 is the first cell's resistance, c1 the resistance slope and dl the second cell's displacement. In the peaked profile r − a·|d|, d is the offset from the array's centre, r the peak resistance and a the slope's magnitude. In the parallel theorem, r is instead the first cell's resistance and a the resistance slope.
-/

open Real

namespace MatchingTwoResistorsInAGradient

/-- In the eight-cell Thue–Morse layout with arbitrary positive steps g0, g1, g2, the squared positions of the cells of A have the same sum as those of the cells of B. -/
theorem eight_cell_squared_position_sums_equal (x g0 g1 g2 : ℝ) (hx : 0 < x) (hg0 : 0 < g0) (hg1 : 0 < g1) (hg2 : 0 < g2) :
    x ^ 2 + (x + g0 + g1) ^ 2 + (x + g0 + g2) ^ 2 + (x + g1 + g2) ^ 2 = (x + g0) ^ 2 + (x + g1) ^ 2 + (x + g2) ^ 2 + (x + g0 + g1 + g2) ^ 2 := by
  ring

/-- For ABBA in series in a linear resistance profile of slope c1, moving the second cell, which belongs to B, by dl leaves the resistance difference −c1·dl. -/
theorem displaced_cell_mismatch_in_linear_gradient (p c0 c1 dl : ℝ) (hp : 0 < p) :
    c0 - (c0 + c1 * (p + dl)) - (c0 + 2 * c1 * p) + (c0 + 3 * c1 * p) = (-c1) * dl := by
  ring

/-- At the distance p/2 of the inner cells from the centre, the parabola r − 3ap/8 − a·d²/(2p) takes the value r − ap/2 of the peaked profile. -/
theorem parabola_meets_peaked_profile_at_inner_cells (p a r : ℝ) (hp : 0 < p) (ha : 0 < a) (hr : 0 < r) :
    r - 3 * a * p / 8 - a * (p / 2) ^ 2 / (2 * p) = r - a * p / 2 := by
  field_simp
  ring

/-- At the distance 3p/2 of the outer cells from the centre, the parabola r − 3ap/8 − a·d²/(2p) takes the value r − 3ap/2 of the peaked profile. -/
theorem parabola_meets_peaked_profile_at_outer_cells (p a r : ℝ) (hp : 0 < p) (ha : 0 < a) (hr : 0 < r) :
    r - 3 * a * p / 8 - a * (3 * p / 2) ^ 2 / (2 * p) = r - 3 * a * p / 2 := by
  field_simp
  ring

/-- The expression 4c₂p² for the ABBA series difference in a quadratic profile equals −2ap when c₂ = −a/(2p), the leading coefficient of the parabola through the four cell values of the peaked profile. -/
theorem abba_quadratic_residual_for_peaked_profile (p a : ℝ) (hp : 0 < p) (ha : 0 < a) :
    4 * ((-a) / (2 * p)) * p ^ 2 = (-2) * a * p := by
  field_simp
  ring

/-- For ABBA cells with the linearly rising resistances r, r + ap, r + 2ap, r + 3ap, and each resistor's two cells wired in parallel, the conductance difference is 2a²p²(2r + 3ap) divided by the product of the four cell resistances. -/
theorem parallel_abba_conductance_difference_in_linear_gradient (p a r : ℝ) (hp : 0 < p) (ha : 0 < a) (hr : 0 < r) :
    1 / r - 1 / (r + a * p) - 1 / (r + 2 * a * p) + 1 / (r + 3 * a * p) = 2 * a ^ 2 * p ^ 2 * (2 * r + 3 * a * p) / (r * (r + a * p) * (r + 2 * a * p) * (r + 3 * a * p)) := by
  field_simp
  ring

end MatchingTwoResistorsInAGradient
